import Mathlib

/-!
# Bending stress in a clamped column between sliding pads

A round, homogeneous, isotropic, linear elastic column of height L and diameter d is clamped between two pads that slide sideways relative to each other by a small prescribed distance u, without rotation or axial force. Y is Young's modulus, n the Poisson ratio and k the shear coefficient. The shear modulus is G = Y/(2(1 + n)), the cross-sectional area A = πd²/4, and the second moment of area I = πd⁴/64.

In Timoshenko beam theory, the ratio of the shear part of the slide to the bending part is the shear correction P = 12YI/(kGAL²). With q standing for 3(1 + n)/(2k), P = qd²/L². The maximum bending stress, reached at the pads, is taken from this theory as σ = 3Ydu/(L²(1 + P)) = 3Ydu/(L² + qd²). All quantities are assumed positive; log is the natural logarithm.
-/

open Real

namespace BendingStressInAClampedColumn

/-- For a round isotropic column, the shear correction P = 12YI/(kGAL²) equals 3(1 + n)d²/(2kL²), which does not contain Young's modulus. -/
theorem shear_correction_of_round_column (L d Y n k : ℝ) (hL : 0 < L) (hd : 0 < d) (hY : 0 < Y) (hn : 0 < n) (hk : 0 < k) :
    12 * Y * (π * d ^ 4 / 64) / (k * (Y / (2 * (1 + n))) * (π * d ^ 2 / 4) * L ^ 2) = 3 * (1 + n) * d ^ 2 / (2 * k * L ^ 2) := by
  field_simp
  ring

/-- At fixed slide u and fixed L, Y and q, the maximum bending stress σ = 3Ydu/(L² + qd²) has the logarithmic derivative d · ∂(log σ)/∂d = (1 − P)/(1 + P) with respect to the diameter, where P = qd²/L². -/
theorem log_derivative_of_bending_stress_wrt_diameter (L u d Y q : ℝ) (hL : 0 < L) (hu : 0 < u) (hd : 0 < d) (hY : 0 < Y) (hq : 0 < q) :
    d * deriv (fun d ↦ log (3 * Y * d * u / (L ^ 2 + q * d ^ 2))) d = (1 - q * d ^ 2 / L ^ 2) / (1 + q * d ^ 2 / L ^ 2) := by
  have hder : HasDerivAt (fun d ↦ log (3 * Y * d * u / (L ^ 2 + q * d ^ 2))) _ d :=
    ((((hasDerivAt_id' _).const_mul (3 * Y)).mul_const u).fun_div ((((hasDerivAt_id' _).fun_pow 2).const_mul q).const_add (L ^ 2)) (by positivity)).log (by positivity)
  rw [hder.deriv]
  field_simp
  ring

end BendingStressInAClampedColumn
